import Mathlib

/-!
# An electron in the magnetic cusp field at a plasma wall

A plasma fills y > 0 above a wall y = 0 with alternating magnet rows along z, a distance π/k apart. The magnetic field derives from the vector potential A = (b/k) sin(kx) exp(−ky) along z, where b is the field magnitude at the wall: Bx = ∂A/∂y, By = −∂A/∂x, and the z component is zero. An electron has charge −qq, with qq > 0, and velocity u = (ux, uy, uz). The magnetic force on it is (Fx, Fy, Fz) = −qq u × B.

Near the cusp x = 0 the field is treated as uniform, and the electron's gyration is taken as xo = Xg + rho cos(om t), uzo = om rho cos(om t). Here t is time, om the cyclotron frequency, rho the gyration radius, xo the electron's x coordinate, Xg that of the gyration centre, and uzo the z velocity. The theorems take x, y, k, b, t, om, rho and Xg positive.
-/

open Real

namespace AnElectronInTheMagneticCusp

/-- The field component parallel to the wall, Bx = ∂A/∂y, equals −b sin(kx) exp(−ky). -/
theorem tangential_field_of_cusp_potential (x y k b Bx : ℝ) (hx : 0 < x) (hy : 0 < y) (hk : 0 < k) (hb : 0 < b)
    (eBx : Bx = deriv (fun y ↦ b / k * sin (k * x) * exp ((-k) * y)) y) :
    Bx = (-b) * sin (k * x) * exp ((-k) * y) := by
  subst eBx
  have hder : HasDerivAt (fun y ↦ b / k * sin (k * x) * exp ((-k) * y)) _ y :=
    ((hasDerivAt_id' _).const_mul (-k)).exp.const_mul (b / k * sin (k * x))
  rw [hder.deriv]
  field_simp

/-- The field component normal to the wall, By = −∂A/∂x, equals −b cos(kx) exp(−ky). -/
theorem normal_field_of_cusp_potential (x y k b By : ℝ) (hx : 0 < x) (hy : 0 < y) (hk : 0 < k) (hb : 0 < b)
    (eBy : By = -deriv (fun x ↦ b / k * sin (k * x) * exp ((-k) * y)) x) :
    By = (-b) * cos (k * x) * exp ((-k) * y) := by
  subst eBy
  have hder : HasDerivAt (fun x ↦ b / k * sin (k * x) * exp ((-k) * y)) _ x :=
    (((hasDerivAt_id' _).const_mul k).sin.const_mul (b / k)).mul_const (exp ((-k) * y))
  rw [hder.deriv]
  field_simp

/-- The magnetic force on the electron satisfies ux Fx + uy Fy = −uz Fz, so its total power is zero. -/
theorem magnetic_force_does_no_work (x y k b qq ux uy uz By Fx Bx Fy Fz : ℝ) (hx : 0 < x) (hy : 0 < y) (hk : 0 < k)
    (hb : 0 < b) (hqq : 0 < qq)
    (eBy : By = -deriv (fun x ↦ b / k * sin (k * x) * exp ((-k) * y)) x)
    (eFx : Fx = qq * uz * By)
    (eBx : Bx = deriv (fun y ↦ b / k * sin (k * x) * exp ((-k) * y)) y)
    (eFy : Fy = (-qq) * uz * Bx) (eFz : Fz = (-qq) * (ux * By - uy * Bx)) :
    ux * Fx + uy * Fy = (-uz) * Fz := by
  subst eFz eFy eBx eFx eBy
  have hder1 : HasDerivAt (fun x ↦ b / k * sin (k * x) * exp ((-k) * y)) _ x :=
    (((hasDerivAt_id' _).const_mul k).sin.const_mul (b / k)).mul_const (exp ((-k) * y))
  have hder2 : HasDerivAt (fun y ↦ b / k * sin (k * x) * exp ((-k) * y)) _ y :=
    ((hasDerivAt_id' _).const_mul (-k)).exp.const_mul (b / k * sin (k * x))
  rw [hder1.deriv, hder2.deriv]
  ring

/-- The z component of the magnetic force is Fz = qq (ux ∂A/∂x + uy ∂A/∂y): the magnitude qq of the electron's charge times the rate of change of A along its motion. -/
theorem z_force_eq_charge_magnitude_times_rate_of_vector_potential (x y k b qq ux uy Bx By Fz : ℝ) (hx : 0 < x) (hy : 0 < y) (hk : 0 < k) (hb : 0 < b)
    (hqq : 0 < qq) (eBx : Bx = deriv (fun y ↦ b / k * sin (k * x) * exp ((-k) * y)) y)
    (eBy : By = -deriv (fun x ↦ b / k * sin (k * x) * exp ((-k) * y)) x)
    (eFz : Fz = (-qq) * (ux * By - uy * Bx)) :
    Fz = qq * (ux * deriv (fun x ↦ b / k * sin (k * x) * exp ((-k) * y)) x + uy * deriv (fun y ↦ b / k * sin (k * x) * exp ((-k) * y)) y) := by
  subst eFz eBy eBx
  have hder1 : HasDerivAt (fun x ↦ b / k * sin (k * x) * exp ((-k) * y)) _ x :=
    (((hasDerivAt_id' _).const_mul k).sin.const_mul (b / k)).mul_const (exp ((-k) * y))
  have hder2 : HasDerivAt (fun y ↦ b / k * sin (k * x) * exp ((-k) * y)) _ y :=
    ((hasDerivAt_id' _).const_mul (-k)).exp.const_mul (b / k * sin (k * x))
  rw [hder1.deriv, hder2.deriv]
  ring

/-- For the given gyration, the time derivative of the z velocity om rho cos(om t) equals om times the time derivative of the x coordinate Xg + rho cos(om t). -/
theorem gyration_z_acceleration_eq_cyclotron_frequency_times_x_velocity (t om rho Xg : ℝ) (ht : 0 < t) (hom : 0 < om) (hrho : 0 < rho) (hXg : 0 < Xg) :
    deriv (fun t ↦ om * rho * cos (om * t)) t = om * deriv (fun t ↦ Xg + rho * cos (om * t)) t := by
  have hder1 : HasDerivAt (fun t ↦ om * rho * cos (om * t)) _ t :=
    ((hasDerivAt_id' _).const_mul om).cos.const_mul (om * rho)
  have hder2 : HasDerivAt (fun t ↦ Xg + rho * cos (om * t)) _ t :=
    (((hasDerivAt_id' _).const_mul om).cos.const_mul rho).const_add Xg
  rw [hder1.deriv, hder2.deriv]
  ring

/-- For the given gyration, the electron's x coordinate minus its z velocity divided by the cyclotron frequency, xo − uzo/om, equals the x coordinate Xg of the gyration centre. -/
theorem gyration_centre_from_position_and_z_velocity (t om rho Xg uzo xo : ℝ) (ht : 0 < t) (hom : 0 < om) (hrho : 0 < rho) (hXg : 0 < Xg)
    (euzo : uzo = om * rho * cos (om * t)) (exo : xo = Xg + rho * cos (om * t)) :
    xo - uzo / om = Xg := by
  subst exo euzo
  field_simp
  ring

end AnElectronInTheMagneticCusp
